import Mathlib

/-!
# Joule heating of a wire with temperature-dependent resistivity

A wire of length L, cross-section A and perimeter P carries a fixed, uniform current density j. Its ends and the surrounding air share one temperature, and θ is the wire's temperature rise above it. The resistivity is r₀(1 + aθ) with a > 0, the side loss per area is ηθ, and the thermal conductivity k and heat capacity per volume C are constant.

Let μ = a r₀j²/k − ηP/(kA). In the steady profiles, s = r₀j²/k and q = √|μ|, with position x measured from one end.

For the time-dependent wire, M is the integral of (1 + aθ) sin(πx/L) over 0 ≤ x ≤ L. M0 is its value at time zero and Mt its value at time t. The growth rate is g = (k/C)(μ − (π/L)²), and the constant source term is Sd = (k/C)(2π/L + 2LηP/(πkA)).
-/

open Real

namespace JouleHeatingOfAWireWith

/-- For μ > 0, the cosine formula for the steady temperature rise gives zero at the end x = L, provided cos(qL/2) is not zero. -/
theorem cosine_profile_zero_at_wire_end (L q s : ℝ) (hL : 0 < L) (hq : 0 < q) (hs : 0 < s) (hne : cos (q * L / 2) ≠ 0) :
    s / q ^ 2 * (cos (q * (L - L / 2)) / cos (q * L / 2) - 1) = 0 := by
  field_simp
  ring

/-- For μ < 0, the hyperbolic cosine formula for the steady temperature rise gives zero at the end x = L. -/
theorem cosh_profile_zero_at_wire_end (L q s : ℝ) (hL : 0 < L) (hq : 0 < q) (hs : 0 < s) :
    s / q ^ 2 * (1 - cosh (q * (L - L / 2)) / cosh (q * L / 2)) = 0 := by
  field_simp
  ring

/-- For g > 0, the exponential formula for M has the time derivative g · Mt + Sd at time t. -/
theorem weighted_resistivity_satisfies_growth_equation (t g Sd M0 Mt : ℝ) (ht : 0 < t) (hg : 0 < g) (hSd : 0 < Sd) (hM0 : 0 < M0)
    (eMt : Mt = (M0 + Sd / g) * exp (g * t) - Sd / g) :
    deriv (fun t ↦ (M0 + Sd / g) * exp (g * t) - Sd / g) t = g * Mt + Sd := by
  subst eMt
  have hder : HasDerivAt (fun t ↦ (M0 + Sd / g) * exp (g * t) - Sd / g) _ t :=
    (((hasDerivAt_id' _).const_mul g).exp.const_mul (M0 + Sd / g)).sub_const (Sd / g)
  rw [hder.deriv]
  field_simp
  ring

/-- For g > 0, the exponential formula for M gives M0 at time zero. -/
theorem weighted_resistivity_initial_value (g Sd M0 : ℝ) (hg : 0 < g) (hSd : 0 < Sd) (hM0 : 0 < M0) :
    (M0 + Sd / g) * exp (g * 0) - Sd / g = M0 := by
  norm_num

end JouleHeatingOfAWireWith
